import Mathlib

/-!
# Powder line of faulted cobalt: the Lorentzian profile and the size coefficient of spheres

A model cobalt powder scatters kinematically, without strain or instrumental broadening. A diffraction line of unit area is I(s) = 2∫₀^∞ A(x) cos(2πsx) dx, where s is the reciprocal-space distance from the line centre, x the separation along a column parallel to the diffraction vector, and A the Fourier coefficient. Exponentially distributed column lengths of mean L₀ give the size coefficient exp(−x/L₀). Random stacking faults multiply it by exp(−κx), where κ is proportional to the fault density. Thus A(x) = exp(−x/Lm), with the effective column length Lm = L₀/(1 + κL₀).

For comparison, spherical crystallites of diameter D = 3L₀/2 have the same mean column length. With y = x/D, their size coefficient is 1 − 3y/2 + y³/2 for y ≤ 1, while that of the exponential distribution is exp(−3y/2).
-/

open Real

namespace PowderLineOfFaultedCobaltThe

/-- For positive x, Lm and s, the function 2·Lm·exp(−x/Lm)·(2πs·Lm·sin(2πsx) − cos(2πsx))/(1 + 4π²Lm²s²) has as its derivative with respect to x the integrand of the line profile, 2·exp(−x/Lm)·cos(2πsx). -/
theorem line_profile_integrand_antiderivative (x Lm s : ℝ) (hx : 0 < x) (hLm : 0 < Lm) (hs : 0 < s) :
    deriv (fun x ↦ 2 * Lm * exp ((-x) / Lm) * (2 * π * s * Lm * sin (2 * π * s * x) - cos (2 * π * s * x)) / (1 + 4 * π ^ 2 * Lm ^ 2 * s ^ 2)) x = 2 * exp ((-x) / Lm) * cos (2 * π * s * x) := by
  have hder : HasDerivAt (fun x ↦ 2 * Lm * exp ((-x) / Lm) * (2 * π * s * Lm * sin (2 * π * s * x) - cos (2 * π * s * x)) / (1 + 4 * π ^ 2 * Lm ^ 2 * s ^ 2)) _ x :=
    ((((hasDerivAt_id' _).fun_neg.div_const Lm).exp.const_mul (2 * Lm)).fun_mul ((((hasDerivAt_id' _).const_mul (2 * π * s)).sin.const_mul (2 * π * s * Lm)).fun_sub ((hasDerivAt_id' _).const_mul (2 * π * s)).cos)).div_const (1 + 4 * π ^ 2 * Lm ^ 2 * s ^ 2)
  rw [hder.deriv]
  field_simp
  ring

/-- For positive Lm and s, minus the value of this antiderivative at x = 0 equals the Lorentzian 2·Lm/(1 + 4π²Lm²s²). -/
theorem neg_antiderivative_at_zero_eq_lorentzian (Lm s : ℝ) (hLm : 0 < Lm) (hs : 0 < s) :
    -(2 * Lm * exp ((-0) / Lm) * (2 * π * s * Lm * sin (2 * π * s * 0) - cos (2 * π * s * 0)) / (1 + 4 * π ^ 2 * Lm ^ 2 * s ^ 2)) = 2 * Lm / (1 + 4 * π ^ 2 * Lm ^ 2 * s ^ 2) := by
  simp
  ring

/-- For y > 0, the cubic Taylor polynomial of the size coefficient exp(−3y/2), minus the polynomial 1 − 3y/2 + y³/2 that gives the size coefficient of spheres for y ≤ 1, equals y²(18 − 17y)/16. -/
theorem cubic_taylor_polynomial_sub_sphere_coefficient (y : ℝ) (hy : 0 < y) :
    1 - 3 * y / 2 + (3 * y / 2) ^ 2 / 2 - (3 * y / 2) ^ 3 / 6 - (1 - 3 * y / 2 + y ^ 3 / 2) = y ^ 2 * (18 - 17 * y) / 16 := by
  ring

end PowderLineOfFaultedCobaltThe
